import Mathlib

/-!
# Bit-line signal of a DRAM cell after leakage and an alpha-particle strike

A one-transistor DRAM cell stores a 1 as a positive potential on its storage node. Leakage and an alpha-particle strike then both lower this potential before the cell is read. During the read, the node and the bit line share charge until they reach a common potential, with no charge gained or lost by the pair. The capacitances are constant, and the capacitor plate opposite the node is held at a fixed potential.

The storage capacitance is cs and the bit-line capacitance cb. The node is written to the potential v1, and the bit line is precharged to vp, both measured from the substrate. The positive magnitudes ql and q are the charges the node loses before the read, ql through leakage since the last refresh and q through the strike. The signal is the common final potential minus vp.
-/

open Real

namespace BitLineSignalOfADram

/-- The signal left by charge sharing is (cs · (v1 − vp) − ql − q) / (cs + cb). The leakage loss and the strike loss both enter with a minus sign. -/
theorem bit_line_signal_eq_net_charge_div_total_capacitance (cs cb v1 vp ql q : ℝ) (hcs : 0 < cs) (hcb : 0 < cb) (hv1 : 0 < v1) (hvp : 0 < vp)
    (hql : 0 < ql) (hq : 0 < q) :
    (cs * (v1 - (ql + q) / cs) + cb * vp) / (cs + cb) - vp = (cs * (v1 - vp) - ql - q) / (cs + cb) := by
  field_simp
  ring

/-- The derivative of the signal with respect to the leaked charge ql, with the strike charge q held fixed, is −1 / (cs + cb). -/
theorem deriv_bit_line_signal_wrt_leaked_charge (cs cb v1 vp ql q : ℝ) (hcs : 0 < cs) (hcb : 0 < cb) (hv1 : 0 < v1) (hvp : 0 < vp)
    (hql : 0 < ql) (hq : 0 < q) :
    deriv (fun ql ↦ (cs * (v1 - (ql + q) / cs) + cb * vp) / (cs + cb) - vp) ql = (-1) / (cs + cb) := by
  have hder : HasDerivAt (fun ql ↦ (cs * (v1 - (ql + q) / cs) + cb * vp) / (cs + cb) - vp) _ ql :=
    (((((((hasDerivAt_id' _).add_const q).div_const cs).const_sub v1).const_mul cs).add_const (cb * vp)).div_const (cs + cb)).sub_const vp
  rw [hder.deriv]
  field_simp

end BitLineSignalOfADram
